import Mathlib

/-!
# Self-limited saturation current of a JFET cascode

In a cascode, a normally-on JFET with grounded gate is in series with a MOSFET whose source is grounded, in steady state at fixed temperature. The MOSFET drop v lowers the JFET overdrive to Vs − v, where Vs is the magnitude of the JFET threshold voltage. For v < Vs the saturated JFET carries the current js = (bs/2)(Vs − v)², where bs is its square-law coefficient.

The MOSFET is first taken as a constant resistance Rs, so v = js·Rs. The cascode's on-resistance is the sum of Rs, the zero-current channel resistance 1/(bs·Vs) and a constant drift resistance.

In the last two theorems the MOSFET instead follows the square law js = (v − v²/(2U₀))/Rs, with gate overdrive U₀ > Vs. The dimensionless quantities are the feedback strength xs = bs·Rs·Vs, the relative MOSFET drop z = v/Vs and the ratio rs = Vs/U₀.
-/

open Real

namespace SelfLimitedSaturationCurrentOfA

/-- Twice the difference between the JFET saturation current at overdrive Vs − js·Rs and the current js expands to the quadratic bs·Rs²·js² − 2(1 + bs·Rs·Vs)·js + bs·Vs². -/
theorem saturation_current_balance_as_quadratic (bs Rs Vs js : ℝ) (hbs : 0 < bs) (hRs : 0 < Rs) (hVs : 0 < Vs) (hjs : 0 < js) :
    2 * (bs / 2 * (Vs - js * Rs) ^ 2 - js) = bs * Rs ^ 2 * js ^ 2 - 2 * (1 + bs * Rs * Vs) * js + bs * Vs ^ 2 := by
  ring

/-- For the saturation current without feedback, bs·Vs²/2, the relative change of current per relative change of the threshold magnitude Vs is 2. -/
theorem threshold_sensitivity_without_feedback_is_two (bs Vs : ℝ) (hbs : 0 < bs) (hVs : 0 < Vs) :
    Vs * deriv (fun Vs ↦ log (bs * Vs ^ 2 / 2)) Vs = 1 + 1 / 1 := by
  have hder : HasDerivAt (fun Vs ↦ log (bs * Vs ^ 2 / 2)) _ Vs :=
    ((((hasDerivAt_id' _).fun_pow 2).const_mul bs).div_const 2).log (by positivity)
  rw [hder.deriv]
  field_simp
  ring

/-- The MOSFET resistance Rs plus the channel resistance, written in terms of the saturation current as (Vs − js·Rs)²/(2·js·Vs), equals Vs/(2·js) + js·Rs²/(2·Vs). -/
theorem mosfet_plus_channel_resistance_in_terms_of_saturation_current (Rs Vs js : ℝ) (hRs : 0 < Rs) (hVs : 0 < Vs) (hjs : 0 < js) :
    Rs + (Vs - js * Rs) ^ 2 / (2 * js * Vs) = Vs / (2 * js) + js * Rs ^ 2 / (2 * Vs) := by
  field_simp
  ring

/-- At fixed saturation current js and MOSFET resistance Rs, the on-resistance without its drift part, Vs/(2·js) + js·Rs²/(2·Vs), has the derivative (1 − (js·Rs/Vs)²)/(2·js) with respect to Vs. -/
theorem on_resistance_derivative_with_respect_to_threshold (Rs Vs js : ℝ) (hRs : 0 < Rs) (hVs : 0 < Vs) (hjs : 0 < js) :
    deriv (fun Vs ↦ Vs / (2 * js) + js * Rs ^ 2 / (2 * Vs)) Vs = (1 - (js * Rs / Vs) ^ 2) / (2 * js) := by
  have hder : HasDerivAt (fun Vs ↦ Vs / (2 * js) + js * Rs ^ 2 / (2 * Vs)) _ Vs :=
    ((hasDerivAt_id' _).div_const (2 * js)).fun_add ((hasDerivAt_const _ (js * Rs ^ 2)).fun_div ((hasDerivAt_id' _).const_mul 2) (by positivity))
  rw [hder.deriv]
  field_simp
  ring

/-- In units of Vs/(2·Rs), the saturated JFET current xs·(1 − z)² minus the square-law MOSFET current 2z − rs·z² equals the quadratic (xs + rs)·z² − 2(1 + xs)·z + xs. -/
theorem square_law_mosfet_current_balance_as_quadratic (xs z rs : ℝ) (hxs : 0 < xs) (hz : 0 < z) (hrs : 0 < rs) :
    xs * (1 - z) ^ 2 - (2 * z - rs * z ^ 2) = (xs + rs) * z ^ 2 - 2 * (1 + xs) * z + xs := by
  ring

/-- With s = √(1 + 2·xs), the expression xs/(1 + xs + s) for the relative drop across the square-law MOSFET at rs = 0 equals (s − 1)/(s + 1), the expression for the relative drop across a constant resistance. -/
theorem square_law_drop_reduces_to_constant_resistance_drop (xs : ℝ) (hxs : 0 < xs) :
    xs / (1 + xs + √(1 + 2 * xs)) = (√(1 + 2 * xs) - 1) / (√(1 + 2 * xs) + 1) := by
  grind

end SelfLimitedSaturationCurrentOfA
